import Mathlib

/-!
# Two-mode covariance matrices: the full uncertainty condition and the determinant bound

Two bosonic modes have the candidate covariance matrix σ = (ħ/2)[[αI, γΛ], [γΛ, βI]], with I the 2×2 identity, Λ = diag(1, −1), α ≥ β > 0 and γ² < αβ. In the theorems, aa is α and bb is β, the quadrature variances of modes 1 and 2 in units of ħ/2; γ measures the correlation between the modes.

The following is taken as given. The smaller symplectic eigenvalue is ν₂ = (ħ/4)[√((α+β)² − 4γ²) − (α−β)], and det σ = (ħ/2)⁴(αβ − γ²)². The full uncertainty principle, ν₂ ≥ ħ/2, becomes after squaring (α+β)² − 4γ² ≥ (2+α−β)². The determinant bound, det σ ≥ (ħ/2)⁴, becomes γ² ≤ αβ − 1. The theorems are the algebraic identities used to compare these two limits on γ².
-/

open Real

namespace TwoModeCovarianceMatricesTheFull

/-- The expression (α+β)² − (2+α−β)², which is the upper limit on 4γ² set by ν₂ ≥ ħ/2, equals 4(α+1)(β−1). -/
theorem full_uncertainty_limit_factorization (aa bb : ℝ) (haa : 0 < aa) (hbb : 0 < bb) :
    (aa + bb) ^ 2 - (2 + aa - bb) ^ 2 = 4 * (aa + 1) * (bb - 1) := by
  ring

/-- The limit αβ − 1 on γ² from the determinant bound, minus the limit (α+1)(β−1) from the full uncertainty principle, equals α − β. -/
theorem determinant_limit_minus_full_limit_eq_variance_difference (aa bb : ℝ) (haa : 0 < aa) (hbb : 0 < bb) :
    aa * bb - 1 - (aa + 1) * (bb - 1) = aa - bb := by
  ring

end TwoModeCovarianceMatricesTheFull
